import Mathlib

/-!
# Second-order self-energy in the Néel state of the half-filled Hubbard model

Consider the half-filled Hubbard model with on-site repulsion U in infinite dimensions, where the self-energy is local, in the collinear two-sublattice Néel state. Let σ = ±1 be the spin, η = ±1 the sublattice sign and s = ση. Symmetry under a spin flip combined with a one-site shift, together with particle-hole symmetry, gives the local Green function in imaginary time τ as G_σ(τ) = g(τ) + s·f(τ), with g odd and f even in τ. The second-order skeleton self-energy is taken as Σ⁽²⁾_σ(τ) = −U²·G_σ(τ)·G_−σ(τ)·G_−σ(−τ).

In the theorems, the real numbers gA and fA are the uniform part g(τ) and the staggered part f(τ) at one fixed τ. The product of three factors, with its leading minus sign, is Σ⁽²⁾_σ(τ)/U², and gA² − fA² = G_↑(τ)·G_↓(τ) is the local particle-particle bubble.
-/

open Real

namespace SecondOrderSelfEnergyInThe

/-- For s = +1, the product of three Green functions that gives Σ⁽²⁾/U² equals the particle-particle bubble gA² − fA² times the Green function gA + fA. -/
theorem second_order_product_eq_bubble_mul_green_of_s_pos (gA fA : ℝ) :
    (-(gA + fA)) * (gA - fA) * ((-gA) - fA) = (gA ^ 2 - fA ^ 2) * (gA + fA) := by
  ring

/-- For s = −1, the product of three Green functions that gives Σ⁽²⁾/U² equals the same bubble gA² − fA² times the Green function gA − fA. -/
theorem second_order_product_eq_bubble_mul_green_of_s_neg (gA fA : ℝ) :
    (-(gA - fA)) * (gA + fA) * ((-gA) + fA) = (gA ^ 2 - fA ^ 2) * (gA - fA) := by
  ring

/-- For s = +1 and fixed gA, the derivative of Σ⁽²⁾/U² with respect to the staggered part fA at fA = 0 is gA², the particle-particle bubble without a staggered part. -/
theorem second_order_product_deriv_staggered_at_zero_eq_bubble (gA : ℝ) :
    deriv (fun fA ↦ (-(gA + fA)) * (gA - fA) * ((-gA) - fA)) 0 = gA ^ 2 := by
  have hder : HasDerivAt (fun fA ↦ (-(gA + fA)) * (gA - fA) * ((-gA) - fA)) _ 0 :=
    (((hasDerivAt_id' _).const_add gA).fun_neg.fun_mul ((hasDerivAt_id' _).const_sub gA)).fun_mul ((hasDerivAt_id' _).const_sub (-gA))
  rw [hder.deriv]
  ring

end SecondOrderSelfEnergyInThe
